import Mathlib

/-!
# Length of the vector d in the Luttinger Hamiltonian of a j = 3/2 valence band

A germanium-like valence band is modelled by four j = 3/2 states with the Luttinger Hamiltonian H = −κγ₁q²𝟙 + d·Γ. Here κ = ħ²/(2m₀), m₀ is the free-electron mass, γ₁, γ₂, γ₃ are real parameters, and the five Γ matrices anticommute and square to 𝟙, so the bands lie at ±|d| from −κγ₁q². The components of d are taken as given:

(d₁, d₂, d₃) = 2√3 κγ₃ (qy qz, qz qx, qx qy),
d₄ = √3 κγ₂ (qx² − qy²),
d₅ = κγ₂ (2qz² − qx² − qy²).

In the theorems, qx, qy, qz are the components of the wave vector along the cubic axes, qq is its squared length q², and Cq = qx²qy² + qy²qz² + qz²qx². The symbol yb is γ₂ and yc is γ₃. The theorems are the algebraic identities that evaluate |d|².
-/

open Real

namespace LengthOfTheVectorDIn

/-- The sum 3(qx² − qy²)² + (2qz² − qx² − qy²)², which is d₄² + d₅² without the factor κ²γ₂², equals 4(q⁴ − 3Cq). -/
theorem d4_d5_sum_of_squares (qx qy qz Cq qq : ℝ) (eCq : Cq = qx ^ 2 * qy ^ 2 + qy ^ 2 * qz ^ 2 + qz ^ 2 * qx ^ 2)
    (eqq : qq = qx ^ 2 + qy ^ 2 + qz ^ 2) :
    3 * (qx ^ 2 - qy ^ 2) ^ 2 + (2 * qz ^ 2 - qx ^ 2 - qy ^ 2) ^ 2 = 4 * (qq ^ 2 - 3 * Cq) := by
  subst eqq eCq
  ring

/-- For positive γ₂ and γ₃, the sum of the squares of the five components of d, divided by κ², equals 4[γ₂²q⁴ + 3(γ₃² − γ₂²)Cq]. -/
theorem luttinger_d_vector_squared_length (qx qy qz yb yc Cq qq : ℝ) (hyb : 0 < yb) (hyc : 0 < yc)
    (eCq : Cq = qx ^ 2 * qy ^ 2 + qy ^ 2 * qz ^ 2 + qz ^ 2 * qx ^ 2)
    (eqq : qq = qx ^ 2 + qy ^ 2 + qz ^ 2) :
    12 * yc ^ 2 * ((qy * qz) ^ 2 + (qz * qx) ^ 2 + (qx * qy) ^ 2) + 3 * yb ^ 2 * (qx ^ 2 - qy ^ 2) ^ 2 + yb ^ 2 * (2 * qz ^ 2 - qx ^ 2 - qy ^ 2) ^ 2 = 4 * (yb ^ 2 * qq ^ 2 + 3 * (yc ^ 2 - yb ^ 2) * Cq) := by
  subst eqq eCq
  ring

end LengthOfTheVectorDIn
